import Mathlib

/-!
# Gallium grading at a GaInP-to-InP junction in a gold-catalysed nanowire

A GaₓIn₁₋ₓP nanowire of radius Rs grows at constant rate from a well-mixed Au–In–Ga droplet holding a fixed number Ns of atoms, each of volume OmLs. The droplet is a spherical cap of volume π·Rs³·fs/3, where fs = (1−cosβ)²(2+cosβ)/sin³β for contact angle β. The gallium fraction x on newly deposited cation sites is the constant Ks times the droplet's gallium fraction. Oms is the solid's volume per cation–anion pair. Gallium leaves the droplet only through the growth front and does not diffuse in the solid. z is the length grown since the gallium supply was switched off, and xs is the earlier steady value of x. If the supply instead decays exponentially, sa is the growth rate times its decay time, la is that run's reservoir grading length Ns·Oms/(Ks·π·Rs²), and the gallium balance reads la·dx/dz + x = xs·exp(−z/sa).
-/

open Real

namespace GalliumGradingAtAGainpTo

/-- For the profile x(z) = xs·exp(−z/ℓ) with ℓ = Ns·Oms/(Ks·π·Rs²), the derivative with respect to z of the droplet's gallium count Ns·x/Ks equals −x·π·Rs²/Oms at every z > 0. This is minus the number of gallium atoms deposited per unit length of wire. -/
theorem exponential_profile_satisfies_gallium_balance (z Ns Ks Rs Oms xs : ℝ) (hz : 0 < z) (hNs : 0 < Ns) (hKs : 0 < Ks) (hRs : 0 < Rs)
    (hOms : 0 < Oms) (hxs : 0 < xs) :
    deriv (fun z ↦ Ns * xs * exp ((-z) * Ks * π * Rs ^ 2 / (Ns * Oms)) / Ks) z = (-xs) * exp ((-z) * Ks * π * Rs ^ 2 / (Ns * Oms)) * π * Rs ^ 2 / Oms := by
  have hder : HasDerivAt (fun z ↦ Ns * xs * exp ((-z) * Ks * π * Rs ^ 2 / (Ns * Oms)) / Ks) _ z :=
    ((((((hasDerivAt_id' _).fun_neg.mul_const Ks).mul_const π).mul_const (Rs ^ 2)).div_const (Ns * Oms)).exp.const_mul (Ns * xs)).div_const Ks
  rw [hder.deriv]
  field_simp

/-- With Ns = π·Rs³·fs/(3·OmLs) atoms in the droplet, the grading length Ns·Oms/(Ks·π·Rs²) equals fs·Oms/(3·Ks·OmLs) times the wire radius Rs. -/
theorem grading_length_proportional_to_radius (Ks Rs Oms OmLs fs : ℝ) (hKs : 0 < Ks) (hRs : 0 < Rs) (hOms : 0 < Oms) (hOmLs : 0 < OmLs)
    (hfs : 0 < fs) :
    π * Rs ^ 3 * fs / (3 * OmLs) * Oms / (Ks * π * Rs ^ 2) = fs * Oms * Rs / (3 * Ks * OmLs) := by
  field_simp

/-- For sa ≠ la, the function x(z) = xs·sa·exp(−z/sa)/(sa − la) satisfies the gallium balance with a decaying supply, la·dx/dz + x = xs·exp(−z/sa), at every z > 0. -/
theorem particular_solution_for_decaying_supply (z xs la sa : ℝ) (hz : 0 < z) (hxs : 0 < xs) (hla : 0 < la) (hsa : 0 < sa)
    (hne : sa - la ≠ 0) :
    la * deriv (fun z ↦ xs * sa * exp ((-z) / sa) / (sa - la)) z + xs * sa * exp ((-z) / sa) / (sa - la) = xs * exp ((-z) / sa) := by
  have hder : HasDerivAt (fun z ↦ xs * sa * exp ((-z) / sa) / (sa - la)) _ z :=
    (((hasDerivAt_id' _).fun_neg.div_const sa).exp.const_mul (xs * sa)).div_const (sa - la)
  rw [hder.deriv]
  field_simp
  ring

/-- For la ≠ sa, the profile x(z) = xs·(la·exp(−z/la) − sa·exp(−z/sa))/(la − sa) satisfies the gallium balance with a decaying supply, la·dx/dz + x = xs·exp(−z/sa), at every z > 0. -/
theorem two_exponential_profile_satisfies_decaying_supply_balance (z xs la sa : ℝ) (hz : 0 < z) (hxs : 0 < xs) (hla : 0 < la) (hsa : 0 < sa)
    (hne : la - sa ≠ 0) :
    la * deriv (fun z ↦ xs * (la * exp ((-z) / la) - sa * exp ((-z) / sa)) / (la - sa)) z + xs * (la * exp ((-z) / la) - sa * exp ((-z) / sa)) / (la - sa) = xs * exp ((-z) / sa) := by
  have hder : HasDerivAt (fun z ↦ xs * (la * exp ((-z) / la) - sa * exp ((-z) / sa)) / (la - sa)) _ z :=
    (((((hasDerivAt_id' _).fun_neg.div_const la).exp.const_mul la).fun_sub (((hasDerivAt_id' _).fun_neg.div_const sa).exp.const_mul sa)).const_mul xs).div_const (la - sa)
  rw [hder.deriv]
  field_simp
  ring

end GalliumGradingAtAGainpTo
